import Mathlib

/-!
# Close-spaced transport of GaAs onto Ge by water vapour

A hot GaAs source faces a cooler GaAs-covered Ge substrate across a gap of width L. Material moves by 2 GaAs + H₂O ⇌ Ga₂O + As₂ + H₂. Each face is in equilibrium with the ideal gas, and transport is steady diffusion with coefficients taken at the mean temperature Tm. Rs is the gas constant, Hs the temperature-independent enthalpy per mole of reaction, and Ks the equilibrium constant at Tm. Ga₂O and As₂ share the diffusivity Ds and have equal partial pressures, pa at the source and pb at the substrate; z is the distance from the source. At uniform water and hydrogen pressures, this product pressure is proportional to the square root of the equilibrium constant. The variable t is a temperature, and x is the relative excess of a temperature Tm(1 + x) over Tm. All quantities are taken positive.
-/

open Real

namespace CloseSpacedTransportOfGaasOnto

/-- The equilibrium constant K(t) = Ks·exp[−(Hs/Rs)(1/t − 1/Tm)] satisfies the van 't Hoff equation d ln K/dt = Hs/(Rs·t²). -/
theorem equilibrium_constant_satisfies_van_t_hoff (t Tm Hs Rs Ks : ℝ) (ht : 0 < t) (hTm : 0 < Tm) (hHs : 0 < Hs) (hRs : 0 < Rs)
    (hKs : 0 < Ks) :
    deriv (fun t ↦ log (Ks * exp ((-(Hs / Rs)) * (1 / t - 1 / Tm)))) t = Hs / (Rs * t ^ 2) := by
  have hder : HasDerivAt (fun t ↦ log (Ks * exp ((-(Hs / Rs)) * (1 / t - 1 / Tm)))) _ t :=
    (((((hasDerivAt_const _ 1).fun_div (hasDerivAt_id' _) (by positivity)).sub_const (1 / Tm)).const_mul (-(Hs / Rs))).exp.const_mul Ks).log (by positivity)
  rw [hder.deriv]
  field_simp
  ring

/-- For the linear product pressure profile p(z) = pa + (pb − pa)·z/L, the Fick molar flux −(Ds/(Rs·Tm))·dp/dz equals Ds·(pa − pb)/(Rs·Tm·L), independent of z. -/
theorem fick_flux_of_linear_pressure_profile (Tm Rs Ds L z pa pb : ℝ) (hTm : 0 < Tm) (hRs : 0 < Rs) (hDs : 0 < Ds) (hL : 0 < L)
    (hz : 0 < z) (hpa : 0 < pa) (hpb : 0 < pb) :
    (-(Ds / (Rs * Tm))) * deriv (fun z ↦ pa + (pb - pa) * z / L) z = Ds * (pa - pb) / (Rs * Tm * L) := by
  have hder : HasDerivAt (fun z ↦ pa + (pb - pa) * z / L) _ z :=
    (((hasDerivAt_id' _).const_mul (pb - pa)).div_const L).const_add pa
  rw [hder.deriv]
  ring

/-- At the temperature t = Tm(1 + x) with x > 0, the exponent −(Hs/(2·Rs))(1/t − 1/Tm) in the temperature dependence of the product pressure equals a·x/(1 + x), where a = Hs/(2·Rs·Tm). -/
theorem product_pressure_exponent_in_relative_temperature (Tm Hs Rs x : ℝ) (hTm : 0 < Tm) (hHs : 0 < Hs) (hRs : 0 < Rs) (hx : 0 < x) :
    (-(Hs / (2 * Rs))) * (1 / (Tm * (1 + x)) - 1 / Tm) = Hs / (2 * Rs * Tm) * x / (1 + x) := by
  field_simp
  ring

end CloseSpacedTransportOfGaasOnto
